import Mathlib

/-!
# Pair errors and layer steps in rocksalt Ti₀.₅Al₀.₅N

In rocksalt Ti₀.₅Al₀.₅N, Ti and Al share a face-centred cubic sublattice. A periodic cell has M metal sites, exactly half Al, all arrangements being equally likely. Site i has σᵢ = +1 for Al, −1 for Ti. An averaged elastic constant is assumed to follow a cluster expansion. Its pair error is the sum of Jᵢⱼσᵢσⱼ over all site pairs, divided by M, with Jᵢⱼ the coefficient of the pair's class. A and B are the sums of Jᵢⱼ and Jᵢⱼ² over all pairs, each divided by M. In a ring of four sites, p is the coefficient of the four adjacent pairs and q that of the two opposite pairs.

For neighbour steps (n₁, n₂, n₃), in units of half the lattice parameter, w is a positive counting variable. Its exponent n₁ + n₂ + 3n₃ is twice the signed number of layers crossed along [113].
-/

open Real

namespace PairErrorsAndLayerStepsIn

/-- With mean σ products of −1/(M − 1) for two different sites and 3/[(M − 1)(M − 3)] for four, the expression for the variance of the pair error simplifies to (M − 2)/[(M − 1)(M − 3)] · [B − 2A²/(M − 1)]. -/
theorem pair_error_variance_closed_form (M A B : ℝ) (hM : 0 < M) (hA : 0 < A) (hB : 0 < B) (hne : M - 1 ≠ 0)
    (hne1 : (M - 1) * (M - 3) ≠ 0) (hne2 : (M - 1) ^ 2 ≠ 0) :
    (B * (1 + 2 / (M - 1) + 3 / ((M - 1) * (M - 3))) + A ^ 2 * ((-4) / (M - 1) + (M - 4) * 3 / ((M - 1) * (M - 3)))) / M - A ^ 2 / (M - 1) ^ 2 = (M - 2) / ((M - 1) * (M - 3)) * (B - 2 * A ^ 2 / (M - 1)) := by
  grind

/-- For a ring of four sites with two Al atoms, the variance of the pair error counted over the six arrangements equals the closed formula at M = 4, with A = p + q/2 and B = p² + q²/2. -/
theorem four_site_ring_variance_eq_closed_form (p q : ℝ) (hp : 0 < p) (hq : 0 < q) :
    (4 * (q / 2) ^ 2 + 2 * (q / 2 - p) ^ 2) / 6 - ((4 * ((-q) / 2) + 2 * (q / 2 - p)) / 6) ^ 2 = (4 - 2) / ((4 - 1) * (4 - 3)) * (p ^ 2 + q ^ 2 / 2 - 2 * (p + q / 2) ^ 2 / (4 - 1)) := by
  ring

/-- The sum of w^(n₁ + n₂ + 3n₃) over the 12 first-neighbour steps sorts them by layers crossed along [113]: 2 steps stay in their layer, 6 cross one layer and 4 cross two. -/
theorem first_neighbour_steps_by_layers_crossed (w : ℝ) (hw : 0 < w) :
    (w + 1 / w) ^ 2 + 2 * (w + 1 / w) * (w ^ 3 + 1 / w ^ 3) = 2 + 3 * (w ^ 2 + 1 / w ^ 2) + 2 * (w ^ 4 + 1 / w ^ 4) := by
  field_simp
  ring

/-- The same sum over the 24 third-neighbour steps gives 4 steps within a layer, 4 that cross one layer, 6 that cross two, 8 that cross three and 2 that cross four. -/
theorem third_neighbour_steps_by_layers_crossed (w : ℝ) (hw : 0 < w) :
    2 * (w ^ 2 + 1 / w ^ 2) * (w + 1 / w) * (w ^ 3 + 1 / w ^ 3) + (w + 1 / w) ^ 2 * (w ^ 6 + 1 / w ^ 6) = 4 + 2 * (w ^ 2 + 1 / w ^ 2) + 3 * (w ^ 4 + 1 / w ^ 4) + 4 * (w ^ 6 + 1 / w ^ 6) + (w ^ 8 + 1 / w ^ 8) := by
  field_simp
  ring

/-- The same sum over the 12 fourth-neighbour steps gives 2 steps within a layer, 6 that cross two layers and 4 that cross four. -/
theorem fourth_neighbour_steps_by_layers_crossed (w : ℝ) (hw : 0 < w) :
    (w ^ 2 + 1 / w ^ 2) ^ 2 + 2 * (w ^ 2 + 1 / w ^ 2) * (w ^ 6 + 1 / w ^ 6) = 2 + 3 * (w ^ 4 + 1 / w ^ 4) + 2 * (w ^ 8 + 1 / w ^ 8) := by
  field_simp
  ring

end PairErrorsAndLayerStepsIn
